import Mathlib

/-!
# Sensitivity of escape fraction and true yield at wafer probe with intermittent contacts

Dice on a wafer are probed once through intermittent contacts. A die is good with probability Y, the true yield. A good die is rejected with the overkill probability a, and a bad die is accepted with the miss probability b. The probability ym that a die passes, the measured yield, is then ym = (1 − a)Y + b(1 − Y), so Y = (ym − b)/(1 − a − b). The escape fraction, the probability that an accepted die is bad, is E = b(1 − Y)/ym. A bad die has an undetectable defect with probability g. It passes only if its defect is undetectable and the contacts are sound, which is independent of the die's state, so b = g(1 − a). The theorems take these expressions for Y and E as given and compute their derivatives.
-/

open Real

namespace SensitivityOfEscapeFractionAndTrue

/-- For positive a, b and ym with a + b ≠ 1, the derivative of the escape fraction with respect to the measured yield ym, at fixed overkill probability a and miss probability b, is −b(1 − a)/((1 − a − b) ym²). -/
theorem deriv_escape_fraction_wrt_measured_yield (a b ym : ℝ) (ha : 0 < a) (hb : 0 < b) (hym : 0 < ym) (hne : 1 - a - b ≠ 0)
    (hne1 : (1 - a - b) * ym ^ 2 ≠ 0) :
    deriv (fun ym ↦ b * (1 - (ym - b) / (1 - a - b)) / ym) ym = (-b) * (1 - a) / ((1 - a - b) * ym ^ 2) := by
  have hder : HasDerivAt (fun ym ↦ b * (1 - (ym - b) / (1 - a - b)) / ym) _ ym :=
    (((((hasDerivAt_id' _).sub_const b).div_const (1 - a - b)).const_sub 1).const_mul b).fun_div (hasDerivAt_id' _) (by positivity)
  rw [hder.deriv]
  field_simp
  ring

/-- With the miss probability equal to g(1 − a), the derivative of the inferred true yield with respect to the overkill probability a, at fixed g and measured yield ym, is ym/((1 − g)(1 − a)²). This holds for positive a, g and ym with a ≠ 1 and g ≠ 1. -/
theorem deriv_true_yield_wrt_overkill_probability (a g ym : ℝ) (ha : 0 < a) (hg : 0 < g) (hym : 0 < ym) (hne : 1 - a - g * (1 - a) ≠ 0)
    (hne1 : (1 - g) * (1 - a) ^ 2 ≠ 0) :
    deriv (fun a ↦ (ym - g * (1 - a)) / (1 - a - g * (1 - a))) a = ym / ((1 - g) * (1 - a) ^ 2) := by
  have hder : HasDerivAt (fun a ↦ (ym - g * (1 - a)) / (1 - a - g * (1 - a))) _ a :=
    ((((hasDerivAt_id' _).const_sub 1).const_mul g).const_sub ym).fun_div (((hasDerivAt_id' _).const_sub 1).fun_sub (((hasDerivAt_id' _).const_sub 1).const_mul g)) hne
  rw [hder.deriv]
  grind

end SensitivityOfEscapeFractionAndTrue
